import Mathlib

/-!
# Recombination-limited hydrogen release from a thin foil

A foil of thickness L holds dissolved hydrogen atoms at a uniform concentration c (atoms per volume), with initial value a at time t = 0. Atoms recombine at the two faces, and each face releases k·c² H₂ molecules per unit area and time, where k is the recombination coefficient. No hydrogen enters from the gas, is trapped or leaves through the edges. Two faces and two atoms per molecule give the atom balance dc/dt = −4·k·c²/L.

The coefficient k is constant, except in the last theorem, where the coefficient is k·exp(−t), with initial value k and time measured in units of its decay time. J is a target molecular flux from one face. L, k, a, t and J are positive.
-/

open Real

namespace RecombinationLimitedHydrogenReleaseFromA

/-- The concentration c(t) = a/(1 + 4·k·a·t/L) satisfies the atom balance dc/dt = −4·k·c²/L for t > 0. -/
theorem concentration_satisfies_atom_balance (t L k a : ℝ) (ht : 0 < t) (hL : 0 < L) (hk : 0 < k) (ha : 0 < a) :
    deriv (fun t ↦ a / (1 + 4 * k * a * t / L)) t = (-4) * k * (a / (1 + 4 * k * a * t / L)) ^ 2 / L := by
  have hder : HasDerivAt (fun t ↦ a / (1 + 4 * k * a * t / L)) _ t :=
    (hasDerivAt_const _ a).fun_div ((((hasDerivAt_id' _).const_mul (4 * k * a)).div_const L).const_add 1) (by positivity)
  rw [hder.deriv]
  field_simp
  ring

/-- The molecular flux from one face, k·a²/(1 + 4·k·a·t/L)², equals L²/[16·k·(t + L/(4·k·a))²]. In this form the initial concentration a appears only in the time shift L/(4·k·a). -/
theorem flux_eq_shifted_inverse_square_of_time (t L k a : ℝ) (ht : 0 < t) (hL : 0 < L) (hk : 0 < k) (ha : 0 < a) :
    k * a ^ 2 / (1 + 4 * k * a * t / L) ^ 2 = L ^ 2 / (16 * k * (t + L / (4 * k * a)) ^ 2) := by
  field_simp
  ring

/-- At t = (L/4)·[1/√(k·J) − 1/(k·a)], the expression k·a²/(1 + 4·k·a·t/L)² for the flux from one face equals the target J, provided its denominator is nonzero. -/
theorem flux_eq_target_at_target_time (L k a J : ℝ) (hL : 0 < L) (hk : 0 < k) (ha : 0 < a) (hJ : 0 < J)
    (hne : (1 + 4 * k * a * (L / 4 * (1 / √(k * J) - 1 / (k * a))) / L) ^ 2 ≠ 0) :
    k * a ^ 2 / (1 + 4 * k * a * (L / 4 * (1 / √(k * J) - 1 / (k * a))) / L) ^ 2 = J := by
  field_simp
  rw [Real.sq_sqrt (by positivity)]
  ring

/-- For the recombination coefficient k = L/(4·a·t), at which 4·k·a·t/L = 1, the molecular flux from one face at time t equals a·L/(16·t). -/
theorem flux_at_coefficient_that_halves_concentration (t L a : ℝ) (ht : 0 < t) (hL : 0 < L) (ha : 0 < a) :
    L / (4 * a * t) * a ^ 2 / (1 + 4 * (L / (4 * a * t)) * a * t / L) ^ 2 = a * L / (16 * t) := by
  field_simp
  ring

/-- For the time-dependent recombination coefficient k·exp(−t), the concentration c(t) = 1/[1/a + 4·k·(1 − exp(−t))/L] satisfies the atom balance dc/dt = −4·k·exp(−t)·c²/L at any t > 0 where its denominator is nonzero. -/
theorem concentration_satisfies_balance_for_decaying_coefficient (t L k a : ℝ) (ht : 0 < t) (hL : 0 < L) (hk : 0 < k) (ha : 0 < a)
    (hne : 1 / a + 4 * k * (1 - exp (-t)) / L ≠ 0) :
    deriv (fun t ↦ 1 / (1 / a + 4 * k * (1 - exp (-t)) / L)) t = (-4) * k * exp (-t) / L * (1 / (1 / a + 4 * k * (1 - exp (-t)) / L)) ^ 2 := by
  have hder : HasDerivAt (fun t ↦ 1 / (1 / a + 4 * k * (1 - exp (-t)) / L)) _ t :=
    (hasDerivAt_const _ 1).fun_div (((((hasDerivAt_id' _).fun_neg.exp.const_sub 1).const_mul (4 * k)).div_const L).const_add (1 / a)) hne
  rw [hder.deriv]
  field_simp
  ring

end RecombinationLimitedHydrogenReleaseFromA
